import Mathlib

/-!
# Virtual and soft-photon corrections to Coulomb scattering of slow electrons

A slow, unpolarised electron scatters elastically from a fixed, unscreened point nucleus, treated to first order in the potential (ħ = c = 1). M is the electron mass, lm the photon mass regulating infrared divergences, aa the fine-structure constant, and r = Q²/M², with Q the momentum transfer.

To first order in aa and r, the virtual fractional correction to the cross section is 2δF₁ − (r/2)F₂ + 2Π̄. The loop results are taken as given: the charge form factor correction δF₁ = −aa·r/(3π)·(ln(M/lm) − 3/8), the magnetic form factor F₂ = aa/(2π), and the vacuum polarisation Π̄ = aa·r/(15π).

Emission of unresolved soft photons adds a correction proportional to the integral of t²(1 − t²/3)/(1 − t²) over t, the speed of the massive photon (its momentum divided by its energy).
-/

open Real

namespace VirtualAndSoftPhotonCorrectionsTo

/-- The charge form factor, magnetic form factor and vacuum polarisation terms of the virtual correction add up to −2·aa·r/(3π)·(ln(M/lm) − 1/5). The magnetic term cancels the constant 3/8 of the charge term. -/
theorem form_factor_and_vacuum_polarisation_terms_sum (r M lm aa : ℝ) (hr : 0 < r) (hM : 0 < M) (hlm : 0 < lm) (haa : 0 < aa) :
    (-2) * aa * r / (3 * π) * (log (M / lm) - 3 / 8) - r / 2 * aa / (2 * π) + 2 * aa * r / (15 * π) = (-2) * aa * r / (3 * π) * (log (M / lm) - 1 / 5) := by
  ring

/-- For a photon speed t > 0 with t² ≠ 1, the soft-emission integrand t²(1 − t²/3)/(1 − t²) equals 2/(3(1 − t²)) − 2/3 + t²/3. -/
theorem soft_photon_integrand_partial_fractions (t : ℝ) (ht : 0 < t) (hne : 1 - t ^ 2 ≠ 0) (hne1 : 3 * (1 - t ^ 2) ≠ 0) :
    t ^ 2 * (1 - t ^ 2 / 3) / (1 - t ^ 2) = 2 / (3 * (1 - t ^ 2)) - 2 / 3 + t ^ 2 / 3 := by
  field_simp
  ring

end VirtualAndSoftPhotonCorrectionsTo
